import Mathlib

/-!
# Variance bias and detailed balance of Euler–Maruyama Brownian dynamics in a harmonic well

An overdamped coordinate with mobility mob moves at thermal energy th = k_BT in a harmonic well of stiffness kk, whose Boltzmann variance is s² = th/kk. An Euler–Maruyama step of duration dt adds mob·dt times the initial force and an independent Gaussian kick of mean zero and variance b² = 2·mob·th·dt. With a = mob·kk·dt, the drift multiplies the position by λ = 1 − a, so a variance v becomes λ²v + b². For 0 < a < 2 the stationary variance is b²/(1 − λ²). The symbol u denotes v/s².

The positions before and after a step are x and y, in units of s for the harmonic well, and p(y|x) is the Gaussian transition density. For an anharmonic well with force −kk·x − g·x³, x and y are unscaled, fx and fy are the forces there, and lr is ln[p(y|x)/p(x|y)], written as the difference of the Gaussian exponents.
-/

open Real

namespace VarianceBiasAndDetailedBalanceOf

/-- Where the denominators are nonzero, b²/(1 − λ²), the stationary variance for 0 < a < 2, equals the Boltzmann variance th/kk divided by 1 − a/2. -/
theorem stationary_variance_closed_form (kk th mob dt : ℝ) (hkk : 0 < kk) (hth : 0 < th) (hmob : 0 < mob) (hdt : 0 < dt)
    (hne : 1 - (1 - mob * kk * dt) ^ 2 ≠ 0) (hne1 : 1 - mob * kk * dt / 2 ≠ 0) :
    2 * mob * th * dt / (1 - (1 - mob * kk * dt) ^ 2) = th / kk / (1 - mob * kk * dt / 2) := by
  grind

/-- In units of the Boltzmann variance, the change (1 − a)²u + 2a − u of the variance in one step is the sum of −2a(u − 1), which vanishes at the Boltzmann value, and a²u, the variance of the drift displacement. -/
theorem variance_change_in_one_step (a u : ℝ) (ha : 0 < a) (hu : 0 < u) :
    (1 - a) ^ 2 * u + 2 * a - u = (-2) * a * (u - 1) + a ^ 2 * u := by
  ring

/-- In the harmonic well, the difference of Gaussian exponents that gives ln[p(x|y)/p(y|x)] equals (1 − a/2)(y² − x²)/2. This is the energy change from x to y, in units of k_BT, for a parabola whose stiffness is multiplied by 1 − a/2. -/
theorem harmonic_log_transition_ratio_eq_softened_energy_difference (a x y : ℝ) (ha : 0 < a) :
    ((y - (1 - a) * x) ^ 2 - (x - (1 - a) * y) ^ 2) / (4 * a) = (1 - a / 2) * (y ^ 2 - x ^ 2) / 2 := by
  field_simp
  ring

/-- For positive a ≠ 2, the expression 1/(1 − a/2) − 1, which for a < 2 is the relative excess of the stationary variance over the Boltzmann variance, equals a/2 plus the remainder a²/(2(2 − a)). -/
theorem relative_variance_excess_eq_linear_term_add_remainder (a : ℝ) (ha : 0 < a) (hne : 1 - a / 2 ≠ 0) (hne1 : 2 * (2 - a) ≠ 0) :
    1 / (1 - a / 2) - 1 = a / 2 + a ^ 2 / (2 * (2 - a)) := by
  grind

/-- In the anharmonic well, the logarithm lr of the ratio of forward to backward transition density equals (y − x)(fx + fy)/(2·th) plus the term mob·dt·(fy² − fx²)/(4·th), which is proportional to the time step. -/
theorem anharmonic_log_transition_ratio (x y g kk th mob dt fx fy lr : ℝ) (hg : 0 < g) (hkk : 0 < kk) (hth : 0 < th)
    (hmob : 0 < mob) (hdt : 0 < dt) (efx : fx = (-kk) * x - g * x ^ 3)
    (efy : fy = (-kk) * y - g * y ^ 3)
    (elr : lr = ((x - y - mob * dt * fy) ^ 2 - (y - x - mob * dt * fx) ^ 2) / (4 * mob * th * dt)) :
    lr = (y - x) * (fx + fy) / (2 * th) + mob * dt * (fy ^ 2 - fx ^ 2) / (4 * th) := by
  subst elr efy efx
  field_simp
  ring

end VarianceBiasAndDetailedBalanceOf
